import Mathlib

/-!
# Pressure decay in a Si₂H₆ leak injector after shut-off

A volume VV of Si₂H₆ gas lies between a shut-off valve and a capillary that opens into a growth chamber. The valve closes at time t = 0, when the pressure in the volume equals the supply pressure PP. The gas is ideal and isothermal, its pressure P is uniform in the volume, and the walls neither store nor decompose it. The capillary flow is laminar and quasi-steady, without inertia or wall slip, with zero outlet pressure. The throughput (pressure times volume flow) is then Q = KK·P², where KK = πa⁴/(16ηL) for capillary radius a, length L and gas viscosity η. Neglecting the gas inside the capillary, the balance is VV·dP/dt = −Q. For comparison, a linear leak Q = KK·PP·P has the same initial throughput. The time constant is τ = VV/(KK·PP). PP, KK, VV and t are positive.
-/

open Real

namespace PressureDecayInASiH

/-- For t > 0, the pressure P(t) = PP/(1 + t/τ), with τ = VV/(KK·PP), satisfies the gas balance of the viscous leak, VV·dP/dt = −KK·P². -/
theorem hyperbolic_pressure_decay_satisfies_viscous_leak_balance (PP KK VV t : ℝ) (hPP : 0 < PP) (hKK : 0 < KK) (hVV : 0 < VV) (ht : 0 < t) :
    VV * deriv (fun t ↦ PP / (1 + t * KK * PP / VV)) t = (-KK) * (PP / (1 + t * KK * PP / VV)) ^ 2 := by
  have hder : HasDerivAt (fun t ↦ PP / (1 + t * KK * PP / VV)) _ t :=
    (hasDerivAt_const _ PP).fun_div (((((hasDerivAt_id' _).mul_const KK).mul_const PP).div_const VV).const_add 1) (by positivity)
  rw [hder.deriv]
  field_simp
  ring

/-- For t > 0, the pressure P(t) = PP·exp(−t/τ), with the same τ = VV/(KK·PP), satisfies the gas balance of the linear leak, VV·dP/dt = −KK·PP·P. -/
theorem exponential_pressure_decay_satisfies_linear_leak_balance (PP KK VV t : ℝ) (hPP : 0 < PP) (hKK : 0 < KK) (hVV : 0 < VV) (ht : 0 < t) :
    VV * deriv (fun t ↦ PP * exp ((-t) * KK * PP / VV)) t = (-KK) * PP * PP * exp ((-t) * KK * PP / VV) := by
  have hder : HasDerivAt (fun t ↦ PP * exp ((-t) * KK * PP / VV)) _ t :=
    ((((hasDerivAt_id' _).fun_neg.mul_const KK).mul_const PP).div_const VV).exp.const_mul PP
  rw [hder.deriv]
  field_simp

end PressureDecayInASiH
